import Mathlib

/-!
# Sensitivities of the virtual source radius of a spherical electron emitter

A spherical tip of radius xR emits electrons, which accelerate towards a concentric, transparent anode of radius xA. Here xP is the work function and xU is the voltage times the elementary charge e. Fermi-level electrons reach the energy E = xU − xP. Their asymptotes, extended backwards, define a virtual source of root-mean-square radius r_v = xR·√(⟨E_t⟩/E), where ⟨E_t⟩ is the mean tangential energy at launch.

Under fixed launch, ⟨E_t⟩ is constant. Under tunnelling (free-electron metal, no space charge or image term, WKB exponent to first order in E_t), ⟨E_t⟩ = eF/(2κ). The surface field F satisfies eF = xU·xA/(xR·(xA − xR)), and the wave function's decay constant κ is proportional to √xP.

Taking these formulas as premises, the theorems differentiate ln r_v, with additive constants dropped. The sensitivity to a parameter x is x·∂(ln r_v)/∂x, with the other parameters constant.
-/

open Real

namespace SensitivitiesOfTheVirtualSourceRadius

/-- At fixed launch, the sensitivity of the source radius to the voltage is −(1 + η)/2, where η = xP/(xU − xP) is the ratio of the work function to the final energy. -/
theorem fixed_launch_sensitivity_to_voltage (xR xP xU : ℝ) (hxR : 0 < xR) (hxP : 0 < xP) (hxU : 0 < xU) (hne : xU - xP ≠ 0) :
    xU * deriv (fun xU ↦ log xR - log (xU - xP) / 2) xU = (-(1 + xP / (xU - xP))) / 2 := by
  have hder : HasDerivAt (fun xU ↦ log xR - log (xU - xP) / 2) _ xU :=
    ((((hasDerivAt_id' _).sub_const xP).log hne).div_const 2).const_sub (log xR)
  rw [hder.deriv]
  field_simp
  ring

/-- At fixed launch, the sensitivity of the source radius to the work function is η/2, where η = xP/(xU − xP). -/
theorem fixed_launch_sensitivity_to_work_function (xR xP xU : ℝ) (hxR : 0 < xR) (hxP : 0 < xP) (hxU : 0 < xU) (hne : xU - xP ≠ 0) :
    xP * deriv (fun xP ↦ log xR - log (xU - xP) / 2) xP = xP / (xU - xP) / 2 := by
  have hder : HasDerivAt (fun xP ↦ log xR - log (xU - xP) / 2) _ xP :=
    ((((hasDerivAt_id' _).const_sub xU).log hne).div_const 2).const_sub (log xR)
  rw [hder.deriv]
  ring

/-- Under tunnelling at constant voltage, the sensitivity of the source radius to the tip radius is (1 + s)/2, where s = xR/(xA − xR) is the ratio of the tip radius to the gap width. -/
theorem tunnelling_sensitivity_to_tip_radius (xR xP xU xA : ℝ) (hxR : 0 < xR) (hxP : 0 < xP) (hxU : 0 < xU) (hxA : 0 < xA)
    (hne : xR * (xA - xR) ≠ 0) (hne1 : xA - xR ≠ 0) :
    xR * deriv (fun xR ↦ log xR - log (xU - xP) / 2 + log (xU * xA / (xR * (xA - xR)) / (2 * √xP)) / 2) xR = (1 + xR / (xA - xR)) / 2 := by
  have hder : HasDerivAt (fun xR ↦ log xR - log (xU - xP) / 2 + log (xU * xA / (xR * (xA - xR)) / (2 * √xP)) / 2) _ xR :=
    (((hasDerivAt_id' _).log (by positivity)).sub_const (log (xU - xP) / 2)).fun_add (((((hasDerivAt_const _ (xU * xA)).fun_div ((hasDerivAt_id' _).fun_mul ((hasDerivAt_id' _).const_sub xA)) hne).div_const (2 * √xP)).log (by positivity)).div_const 2)
  rw [hder.deriv]
  field_simp
  ring

/-- Under tunnelling at constant voltage, the sensitivity of the source radius to the anode radius is −s/2, where s = xR/(xA − xR). -/
theorem tunnelling_sensitivity_to_anode_radius (xR xP xU xA : ℝ) (hxR : 0 < xR) (hxP : 0 < xP) (hxU : 0 < xU) (hxA : 0 < xA)
    (hne : xR * (xA - xR) ≠ 0) (hne1 : xA - xR ≠ 0) :
    xA * deriv (fun xA ↦ log xR - log (xU - xP) / 2 + log (xU * xA / (xR * (xA - xR)) / (2 * √xP)) / 2) xA = (-xR) / (xA - xR) / 2 := by
  have hder : HasDerivAt (fun xA ↦ log xR - log (xU - xP) / 2 + log (xU * xA / (xR * (xA - xR)) / (2 * √xP)) / 2) _ xA :=
    ((((((hasDerivAt_id' _).const_mul xU).fun_div (((hasDerivAt_id' _).sub_const xR).const_mul xR) hne).div_const (2 * √xP)).log (by positivity)).div_const 2).const_add (log xR - log (xU - xP) / 2)
  rw [hder.deriv]
  field_simp
  ring

end SensitivitiesOfTheVirtualSourceRadius
